import Mathlib

/-!
# Potential, kinetic and binding energy of the nodeless Dirac–Coulomb state

A Dirac particle of mass m in d = 2 or 3 dimensions is bound by the potential V = −għc/r, with 0 < g < k. Here k = (d − 1)/2, gk is the coupling g, q is the ratio g/k, and gam is γ = k√(1 − q²) = √(k² − g²).

Two results for the nodeless bound state are taken as premises: its energy, including the rest energy, is E = mc²γ/k, and its mean potential energy is ⟨V⟩ = −mc²g²/(kγ). In units of mc², the expression 1 − gam/k is therefore the binding energy B = mc² − E, and gk²/(k·gam) is −⟨V⟩. The mean kinetic energy measured from the rest energy is K = −⟨V⟩ − B. The theorems are algebraic identities between these expressions, with all denominators assumed nonzero.
-/

open Real

namespace PotentialKineticAndBindingEnergyOf

/-- For the nodeless state, the magnitude of the mean potential energy divided by the binding energy is −⟨V⟩/B = 1 + k/γ. -/
theorem potential_to_binding_energy_ratio (k q gam gk : ℝ) (hk : 0 < k) (hq : 0 < q) (hne : 1 - gam / k ≠ 0) (hne1 : k * gam ≠ 0)
    (hne2 : gam ≠ 0) (egam : gam = k * √(1 - q ^ 2)) (egk : gk = k * q) :
    gk ^ 2 / (k * gam) / (1 - gam / k) = 1 + k / gam := by
  subst egk egam
  grind

/-- For the nodeless state, the kinetic energy measured from the rest energy, K = −⟨V⟩ − B, equals Bk/γ. -/
theorem kinetic_energy_eq_binding_energy_mul_k_div_gamma (k q gam gk : ℝ) (hk : 0 < k) (hq : 0 < q) (hne : k * gam ≠ 0) (hne1 : gam ≠ 0)
    (egam : gam = k * √(1 - q ^ 2)) (egk : gk = k * q) :
    gk ^ 2 / (k * gam) - (1 - gam / k) = (1 - gam / k) * k / gam := by
  subst egk egam
  grind

end PotentialKineticAndBindingEnergyOf
